import Mathlib

/-!
# Edge charge of a thin disc capacitor above a grounded plane

A thin conducting disc of radius aa, at potential V, lies at height tt ≪ aa above a grounded plane in a uniform dielectric of permittivity ε. Near the rim, the field is approximated by that of a straight half-plate, solved by a conformal map. The map's parameter p is positive on the upper face. There the distance from the edge is ℓ = tt·(exp p − p − 1)/π, and the surface charge density is εV/(tt·(exp p − 1)).

A rim ring of width ss, with tt ≪ ss ≪ aa, divides the disc. Up to small corrections, the lower face carries the charge εV·π·(aa − ss)²/tt inside the ring and εV·2·aa·(π·ss/tt + 1) on the ring. These expressions are taken as given. In the theorems, charges and densities are divided by εV.
-/

open Real

namespace EdgeChargeOfAThinDisc

/-- On the upper face, the density 1/(tt·(exp p − 1)) times dℓ/dp equals 1/π. The charge per unit edge length and per unit of p is thus constant. -/
theorem upper_face_charge_uniform_in_map_parameter (tt p : ℝ) (htt : 0 < tt) (hp : 0 < p) (hne : tt * (exp p - 1) ≠ 0) :
    deriv (fun p ↦ tt * (exp p - p - 1) / π) p / (tt * (exp p - 1)) = 1 / π := by
  have hder : HasDerivAt (fun p ↦ tt * (exp p - p - 1) / π) _ p :=
    ((((hasDerivAt_id' _).exp.fun_sub (hasDerivAt_id' _)).sub_const 1).const_mul tt).div_const π
  rw [hder.deriv]
  grind

/-- The upper-face density 1/(tt·(exp p − 1)) equals 1/(π·ℓ + tt·p), where ℓ = (tt/π)·(exp p − p − 1) is the distance from the edge. -/
theorem upper_face_density_in_terms_of_edge_distance (tt p : ℝ) (htt : 0 < tt) (hp : 0 < p) (hne : tt * (exp p - 1) ≠ 0)
    (hne1 : π * (tt / π) * (exp p - p - 1) + tt * p ≠ 0) :
    1 / (tt * (exp p - 1)) = 1 / (π * (tt / π) * (exp p - p - 1) + tt * p) := by
  field_simp
  ring

/-- The expressions for the lower-face charge inside the ring and on the ring add up to the parallel-plate term π·aa²/tt, an excess 2·aa, and the term π·ss²/tt. The terms linear in the ring width ss cancel. -/
theorem lower_face_charge_sum_cancels_linear_ring_width (aa tt ss : ℝ) (haa : 0 < aa) (htt : 0 < tt) (hss : 0 < ss) :
    π * (aa - ss) ^ 2 / tt + 2 * aa * (π * ss / tt + 1) = π * aa ^ 2 / tt + 2 * aa + π * ss ^ 2 / tt := by
  ring

end EdgeChargeOfAThinDisc
